import Mathlib

/-!
# Membrane stress in a disk of uniform Gaussian curvature

A thin circular wafer with a coherent, misfitting layer is bent with small slopes to a uniform Gaussian curvature G. Wafer and layer are linearly elastic and isotropic with the same Young's modulus Y and Poisson ratio nu. The edge, at radius b, is free of in-plane traction.

At distance r from the centre, sr and st are the radial and hoop stresses averaged through the thickness (tension positive), called membrane stresses. eb is the stress-free misfit strain averaged through the total thickness t of wafer and layer.

For a spherical cap with deflection w = w₀ − k r²/2 along +z, k is the curvature, G = k², and ur is the radial displacement of the midplane. pz is the pressure along +z that holds the cap in this shape when the bending moments vanish.
-/

open Real

namespace MembraneStressInADiskOf

/-- At the edge, r = b, the hoop membrane stress Y G (b² − 3r²)/16 takes the value −Y G b²/8. -/
theorem hoop_stress_at_edge (b Y G : ℝ) (hb : 0 < b) (hY : 0 < Y) (hG : 0 < G) :
    Y * G * (b ^ 2 - 3 * b ^ 2) / 16 = (-Y) * G * b ^ 2 / 8 := by
  ring

/-- For the given radial displacement and membrane stresses of a spherical cap, the hoop strain ur/r equals the elastic strain (st − nu sr)/Y plus the average misfit strain eb. -/
theorem hoop_strain_satisfies_hooke_law (r b Y G eb nu sr st ur : ℝ) (hr : 0 < r) (hb : 0 < b) (hY : 0 < Y) (hG : 0 < G)
    (heb : 0 < eb) (hnu : 0 < nu) (esr : sr = Y * G * (b ^ 2 - r ^ 2) / 16)
    (est : st = Y * G * (b ^ 2 - 3 * r ^ 2) / 16)
    (eur : ur = r * (G * ((1 - nu) * b ^ 2 - (3 - nu) * r ^ 2) / 16 + eb)) :
    ur / r = (st - nu * sr) / Y + eb := by
  subst eur est esr
  field_simp
  ring

/-- For a spherical cap, the total thickness times the curvature times the sum of the radial and hoop membrane stresses equals the pressure Y t k³ (b² − 2r²)/8. -/
theorem pressure_from_membrane_stresses (r b Y k t pz : ℝ) (hr : 0 < r) (hb : 0 < b) (hY : 0 < Y) (hk : 0 < k) (ht : 0 < t)
    (epz : pz = Y * t * k ^ 3 * (b ^ 2 - 2 * r ^ 2) / 8) :
    t * k * (Y * k ^ 2 * (b ^ 2 - r ^ 2) / 16 + Y * k ^ 2 * (b ^ 2 - 3 * r ^ 2) / 16) = pz := by
  subst epz
  ring

/-- The derivative of the cap's membrane energy, π t b²/(6Y) · (Y k² b²/8)², with respect to the curvature k is π Y t k³ b⁶/96. -/
theorem deriv_membrane_energy_wrt_curvature (b Y k t : ℝ) (hb : 0 < b) (hY : 0 < Y) (hk : 0 < k) (ht : 0 < t) :
    deriv (fun k ↦ π * t * b ^ 2 / (6 * Y) * (Y * k ^ 2 * b ^ 2 / 8) ^ 2) k = π * Y * t * k ^ 3 * b ^ 6 / 96 := by
  have hder : HasDerivAt (fun k ↦ π * t * b ^ 2 / (6 * Y) * (Y * k ^ 2 * b ^ 2 / 8) ^ 2) _ k :=
    ((((((hasDerivAt_id' _).fun_pow 2).const_mul Y).mul_const (b ^ 2)).div_const 8).fun_pow 2).const_mul (π * t * b ^ 2 / (6 * Y))
  rw [hder.deriv]
  field_simp
  ring

end MembraneStressInADiskOf
